# A complex stationary point of the Hubbard dimer's holomorphic Hartree-Fock energy lies below the exact energy when \(0<U<\sqrt2\,t\)

## Two electrons, two sites, no complex conjugation

Two electrons of opposite spin occupy two sites. Hopping between the sites has amplitude \(-t\), and a doubly occupied site costs the repulsion \(U\). The basis order is: both electrons on site 1; both on site 2; up on 1 and down on 2; up on 2 and down on 1. With amplitudes numbered from zero, as in the code, the Hamiltonian \(H\) gives

\[
x^THx=U(x_0^2+x_1^2)-2t(x_0+x_1)(x_2+x_3).
\]

A Hartree-Fock determinant \(\psi\) has spin-up orbital \((\cos a,\sin a)\) and spin-down orbital \((\cos b,\sin b)\), so

\[
\psi=(\cos a\cos b,\ \sin a\sin b,\ \cos a\sin b,\ \sin a\cos b).
\]

The angles may be complex. The holomorphic energy is \(E_h(a,b)=\psi^TH\psi\), with a transpose where an expectation value would have a conjugate transpose. For real angles the two agree.

## The stationary value and its crossing with the exact energy

Let \(0<U<2t\). Complex angles with \(\sin 2a=2t/U\) exist, and none is real. For each of them, with \(b=\pi/2-a\), \(E_h\) is stationary in both angles and

\[
E_h=-\frac{2t^2}{U},\qquad
E_h<E_0=\frac{U-\sqrt{U^2+16t^2}}2
\iff U<\sqrt2\,t .
\]

Here \(E_0\) is the exact ground energy for one electron of each spin.

## Solution tracking and the choice of inner product

A code that uses the holomorphic energy can follow the real, spin-symmetry-broken solution of this two-site model from \(U>2t\) to smaller \(U\) through these complex angles. A holomorphic energy below \(E_0\) is then not in itself a sign of a fault, and a filter that rejects such energies would discard a valid stationary point.

The inner product also matters. At \(t=U=1\) the holomorphic energy is \(-2\), while \(E_0\approx-1.562\). A routine that conjugates its first argument and divides by the conjugated norm returns \(-1/2\) for the same orbitals.

## From the quadratic form to the crossing

**Exact energy.** Let \(t>0\). Since \(\sqrt{U^2+16t^2}>|U|\), both \(U-E_0\) and \(-E_0\) are positive, and \(E_0(U-E_0)=-4t^2\). Put \(u=x_0+x_1\) and \(v=x_2+x_3\). Then

\[
\begin{aligned}
x^THx-E_0x^Tx={}&\tfrac12\left[(U-E_0)u^2-4tuv-E_0v^2\right]\\
&+\tfrac12(U-E_0)(x_0-x_1)^2-\tfrac12E_0(x_2-x_3)^2 .
\end{aligned}
\]

The bracket equals \([(U-E_0)u-2tv]^2/(U-E_0)\), so nothing on the right is negative. Everything vanishes for \((2t,2t,U-E_0,U-E_0)\), which is normalised on division by \(\sqrt{8t^2+2(U-E_0)^2}\).

**Energy in the angles.** For the determinant, \(x_0+x_1=\cos(a-b)\) and \(x_2+x_3=\sin(a+b)\), whose doubled product is \(\sin2a+\sin2b\). Also \(x_0^2+x_1^2=\tfrac12(1+\cos2a\cos2b)\). Hence

\[
E_h=-t(\sin2a+\sin2b)+\frac U2(1+\cos2a\cos2b),
\]

and \(\psi^T\psi=(\cos^2a+\sin^2a)(\cos^2b+\sin^2b)=1\). For real angles \(\psi\) is an ordinary normalised real state, so \(E_h\ge E_0\).

**Stationarity.** Differentiation gives

\[
\frac{\partial E_h}{\partial a}=-2t\cos2a-U\sin2a\cos2b .
\]

At \(b=\pi/2-a\) we have \(\sin2b=\sin2a\) and \(\cos2b=-\cos2a\). The derivative becomes \(\cos2a\,(U\sin2a-2t)=0\). Exchanging \(a\) and \(b\) leaves \(E_h\) unchanged, so the other derivative is \(-\cos2a\,(U\sin2a-2t)=0\).

**Value.** With \(s=\sin2a=2t/U\),

\[
E_h=-2ts+\frac U2\left[1-(1-s^2)\right]=-\frac{4t^2}{U}+\frac{2t^2}{U}=-\frac{2t^2}{U}.
\]

**Existence.** Choose \(\eta>0\) with \(\cosh\eta=2t/U>1\) and set \(a=\pi/4+i\eta/2\). Then \(\sin2a=\cosh\eta\). No real angle works, because a real sine is at most one.

**Comparison.** Multiplying \(-2t^2/U<E_0\) by \(2U>0\) and rearranging gives \(U\sqrt{U^2+16t^2}<U^2+4t^2\). Both sides are nonnegative, so squaring preserves the equivalence:

\[
U^4+16U^2t^2<U^4+8U^2t^2+16t^4
\iff U^2<2t^2
\iff U<\sqrt2\,t .
\]

## The Lean source

```lean
import Mathlib

open Matrix

namespace HolomorphicHubbardDimer

noncomputable section

/-- Hubbard dimer with one electron of each spin, hopping `t` and repulsion `U`. The basis is:
both electrons on site 1, both on site 2, up on 1 and down on 2, up on 2 and down on 1. -/
def hubbard {R : Type*} [CommRing R] (t U : R) : Matrix (Fin 4) (Fin 4) R :=
  !![U, 0, -t, -t; 0, U, -t, -t; -t, -t, 0, 0; -t, -t, 0, 0]

/-- Determinant with the spin-up orbital `(cos a, sin a)` and the spin-down orbital
`(cos b, sin b)`, for complex orbital angles. -/
def slater (a b : ℂ) : Fin 4 → ℂ :=
  ![Complex.cos a * Complex.cos b, Complex.sin a * Complex.sin b,
    Complex.cos a * Complex.sin b, Complex.sin a * Complex.cos b]

/-- Holomorphic Hartree-Fock energy: the form `ψᵀ H ψ`, without complex conjugation. -/
def holoEnergy (t U : ℝ) (a b : ℂ) : ℂ :=
  slater a b ⬝ᵥ (hubbard (t : ℂ) (U : ℂ) *ᵥ slater a b)

/-- The closed expression `(U - √(U² + 16 t²)) / 2` for the exact energy. -/
def exactEnergy (t U : ℝ) : ℝ := (U - Real.sqrt (U ^ 2 + 16 * t ^ 2)) / 2

/-- The holomorphic energy is stationary in each of the two complex orbital angles. -/
def IsStationary (t U : ℝ) (a b : ℂ) : Prop :=
  HasDerivAt (fun z => holoEnergy t U z b) 0 a ∧
    HasDerivAt (fun z => holoEnergy t U a z) 0 b

/-- The energy form splits into repulsion on doubly occupied sites and hopping between
doubly and singly occupied configurations. -/
theorem hubbard_form {R : Type*} [CommRing R] (t U : R) (x : Fin 4 → R) :
    x ⬝ᵥ (hubbard t U *ᵥ x) =
      U * (x 0 ^ 2 + x 1 ^ 2) - 2 * t * (x 0 + x 1) * (x 2 + x 3) := by
  simp [hubbard, dotProduct, Matrix.mulVec, Fin.sum_univ_four]
  ring

/-- For `t > 0`, `exactEnergy` is the minimum of the dimer's Rayleigh quotient over real vectors: it
bounds the quotient from below, and a nonzero real vector attains it. -/
theorem exactEnergy_ground {t : ℝ} (U : ℝ) (ht : 0 < t) :
    (∀ x : Fin 4 → ℝ, exactEnergy t U * (x ⬝ᵥ x) ≤ x ⬝ᵥ (hubbard t U *ᵥ x)) ∧
    ∃ x : Fin 4 → ℝ, x ≠ 0 ∧ x ⬝ᵥ (hubbard t U *ᵥ x) = exactEnergy t U * (x ⬝ᵥ x) := by
  have hn : ∀ x : Fin 4 → ℝ, x ⬝ᵥ x = x 0 ^ 2 + x 1 ^ 2 + x 2 ^ 2 + x 3 ^ 2 := by
    intro x
    simp only [dotProduct, Fin.sum_univ_four]
    ring
  have hS : Real.sqrt (U ^ 2 + 16 * t ^ 2) ^ 2 = U ^ 2 + 16 * t ^ 2 :=
    Real.sq_sqrt (by positivity)
  have hlt : U ^ 2 < Real.sqrt (U ^ 2 + 16 * t ^ 2) ^ 2 := by
    rw [hS]
    linarith [pow_pos ht 2]
  obtain ⟨h1, h2⟩ := abs_lt_of_sq_lt_sq' hlt (Real.sqrt_nonneg _)
  have hA : 0 < U - exactEnergy t U := by unfold exactEnergy; linarith
  have hB : 0 < -exactEnergy t U := by unfold exactEnergy; linarith
  -- the characteristic equation of the ground energy
  have hE : exactEnergy t U * (U - exactEnergy t U) = -4 * t ^ 2 := by
    unfold exactEnergy
    linear_combination (-1 / 4 : ℝ) * hS
  generalize exactEnergy t U = E at *
  constructor
  · intro x
    rw [hubbard_form, hn]
    -- complete the square in the symmetric combinations
    have hsq : (U - E) * ((U - E) * (x 0 + x 1) ^ 2 + (-E) * (x 2 + x 3) ^ 2
        - 4 * t * (x 0 + x 1) * (x 2 + x 3))
        = ((U - E) * (x 0 + x 1) - 2 * t * (x 2 + x 3)) ^ 2 := by
      linear_combination (-(x 2 + x 3) ^ 2) * hE
    have hpos := (mul_nonneg_iff_of_pos_left hA).1 (hsq ▸ sq_nonneg _)
    nlinarith [hpos, mul_nonneg hA.le (sq_nonneg (x 0 - x 1)),
      mul_nonneg hB.le (sq_nonneg (x 2 - x 3))]
  · refine ⟨![2 * t, 2 * t, U - E, U - E], ?_, ?_⟩
    · intro h
      have h0 : 2 * t = 0 := congrFun h 0
      linarith
    · rw [hubbard_form, hn]
      change U * ((2 * t) ^ 2 + (2 * t) ^ 2) - 2 * t * (2 * t + 2 * t) * ((U - E) + (U - E))
        = E * ((2 * t) ^ 2 + (2 * t) ^ 2 + (U - E) ^ 2 + (U - E) ^ 2)
      linear_combination (-2 * (U - E)) * hE

/-- The holomorphic energy as a function of the orbital angles, together with the
holomorphic normalization `ψᵀψ = 1`. -/
theorem holoEnergy_eq (t U : ℝ) (a b : ℂ) :
    holoEnergy t U a b = -(t : ℂ) * (Complex.sin (2 * a) + Complex.sin (2 * b))
      + (U : ℂ) / 2 * (1 + Complex.cos (2 * a) * Complex.cos (2 * b)) ∧
    slater a b ⬝ᵥ slater a b = 1 := by
  have p := Complex.sin_sq_add_cos_sq a
  have q := Complex.sin_sq_add_cos_sq b
  constructor
  · rw [holoEnergy, hubbard_form, Complex.sin_two_mul, Complex.sin_two_mul,
      Complex.cos_two_mul, Complex.cos_two_mul]
    change (U : ℂ) * ((Complex.cos a * Complex.cos b) ^ 2 + (Complex.sin a * Complex.sin b) ^ 2)
      - 2 * t * (Complex.cos a * Complex.cos b + Complex.sin a * Complex.sin b)
        * (Complex.cos a * Complex.sin b + Complex.sin a * Complex.cos b) = _
    linear_combination
      (U * Complex.sin b ^ 2 - 2 * t * Complex.cos b * Complex.sin b) * p
      + (U * (1 - Complex.cos a ^ 2) - 2 * t * Complex.cos a * Complex.sin a) * q
  · simp only [dotProduct, Fin.sum_univ_four]
    change Complex.cos a * Complex.cos b * (Complex.cos a * Complex.cos b)
      + Complex.sin a * Complex.sin b * (Complex.sin a * Complex.sin b)
      + Complex.cos a * Complex.sin b * (Complex.cos a * Complex.sin b)
      + Complex.sin a * Complex.cos b * (Complex.sin a * Complex.cos b) = 1
    linear_combination (Complex.sin b ^ 2 + Complex.cos b ^ 2) * p + q

/-- For `t > 0` and real orbital angles, the energy is never below the exact energy. -/
theorem real_angles_variational {t : ℝ} (U : ℝ) (ht : 0 < t) (a b : ℝ) :
    exactEnergy t U ≤ (holoEnergy t U a b).re := by
  let x : Fin 4 → ℝ := ![Real.cos a * Real.cos b, Real.sin a * Real.sin b,
    Real.cos a * Real.sin b, Real.sin a * Real.cos b]
  have hx : x ⬝ᵥ x = 1 := by
    simp only [dotProduct, Fin.sum_univ_four]
    change Real.cos a * Real.cos b * (Real.cos a * Real.cos b)
      + Real.sin a * Real.sin b * (Real.sin a * Real.sin b)
      + Real.cos a * Real.sin b * (Real.cos a * Real.sin b)
      + Real.sin a * Real.cos b * (Real.sin a * Real.cos b) = 1
    linear_combination (Real.sin b ^ 2 + Real.cos b ^ 2) * Real.sin_sq_add_cos_sq a
      + Real.sin_sq_add_cos_sq b
  have h := (exactEnergy_ground U ht).1 x
  rw [hx, mul_one, hubbard_form] at h
  have e : holoEnergy t U a b =
      ((U * ((Real.cos a * Real.cos b) ^ 2 + (Real.sin a * Real.sin b) ^ 2)
        - 2 * t * (Real.cos a * Real.cos b + Real.sin a * Real.sin b)
          * (Real.cos a * Real.sin b + Real.sin a * Real.cos b) : ℝ) : ℂ) := by
    refine (hubbard_form _ _ _).trans ?_
    push_cast
    rfl
  rw [e, Complex.ofReal_re]
  exact h

/-- Derivative of the holomorphic energy with respect to the spin-up orbital angle. -/
theorem hasDerivAt_holoEnergy (t U : ℝ) (a b : ℂ) :
    HasDerivAt (fun z => holoEnergy t U z b)
      (-2 * t * Complex.cos (2 * a) - U * Complex.sin (2 * a) * Complex.cos (2 * b)) a := by
  have h : HasDerivAt (fun z : ℂ => 2 * z) 2 a := by
    simpa using (hasDerivAt_id' a).const_mul (2 : ℂ)
  rw [funext fun z => (holoEnergy_eq t U z b).1]
  exact (((h.csin.add_const (Complex.sin (2 * b))).const_mul (-(t : ℂ))).fun_add
    (((h.ccos.mul_const (Complex.cos (2 * b))).const_add 1).const_mul
      ((U : ℂ) / 2))).congr_deriv (by ring)

/-- For `U ≠ 0` and `sin 2a = 2t/U`, the angles `a` and `π/2 - a` give a stationary point of
the holomorphic energy, with value `-2t²/U`. -/
theorem stationary_energy {t U : ℝ} (hU : U ≠ 0) {a : ℂ}
    (ha : Complex.sin (2 * a) = 2 * t / U) :
    IsStationary t U a (Real.pi / 2 - a) ∧
      holoEnergy t U a (Real.pi / 2 - a) = ((-2 * t ^ 2 / U : ℝ) : ℂ) := by
  have hUc : (U : ℂ) ≠ 0 := Complex.ofReal_ne_zero.2 hU
  have key : Complex.sin (2 * a) * U = 2 * t := (eq_div_iff hUc).1 ha
  have hb : 2 * ((Real.pi : ℂ) / 2 - a) = Real.pi - 2 * a := by ring
  refine ⟨⟨?_, ?_⟩, ?_⟩
  · refine (hasDerivAt_holoEnergy t U a _).congr_deriv ?_
    rw [hb, Complex.cos_pi_sub]
    linear_combination Complex.cos (2 * a) * key
  · -- the energy is symmetric under exchange of the two spins
    have hsymm : (fun z => holoEnergy t U a z) = fun z => holoEnergy t U z a := by
      funext z
      rw [(holoEnergy_eq t U a z).1, (holoEnergy_eq t U z a).1]
      ring
    rw [hsymm]
    refine (hasDerivAt_holoEnergy t U _ a).congr_deriv ?_
    rw [hb, Complex.cos_pi_sub, Complex.sin_pi_sub]
    linear_combination (-Complex.cos (2 * a)) * key
  · rw [(holoEnergy_eq t U a _).1, hb, Complex.cos_pi_sub, Complex.sin_pi_sub]
    push_cast
    rw [eq_div_iff hUc]
    linear_combination (-((U : ℂ) ^ 2 / 2)) * Complex.sin_sq_add_cos_sq (2 * a)
      + ((U * Complex.sin (2 * a) - 2 * t) / 2) * key

/-- For `t, U > 0`, the value `-2t²/U` is below the exact energy exactly when `U < √2 t`. -/
theorem below_exact_iff {t U : ℝ} (ht : 0 < t) (hU : 0 < U) :
    -2 * t ^ 2 / U < exactEnergy t U ↔ U < Real.sqrt 2 * t := by
  have h1 : -2 * t ^ 2 / U < exactEnergy t U ↔
      U * Real.sqrt (U ^ 2 + 16 * t ^ 2) < U ^ 2 + 4 * t ^ 2 := by
    rw [exactEnergy, div_lt_iff₀ hU]
    constructor <;> intro h <;> nlinarith
  -- both sides of each inequality are nonnegative, so they may be squared
  have h2 : (U * Real.sqrt (U ^ 2 + 16 * t ^ 2)) ^ 2 < (U ^ 2 + 4 * t ^ 2) ^ 2 ↔
      U * Real.sqrt (U ^ 2 + 16 * t ^ 2) < U ^ 2 + 4 * t ^ 2 :=
    pow_lt_pow_iff_left₀ (by positivity) (by positivity) two_ne_zero
  have h3 : U ^ 2 < (Real.sqrt 2 * t) ^ 2 ↔ U < Real.sqrt 2 * t :=
    pow_lt_pow_iff_left₀ hU.le (by positivity) two_ne_zero
  rw [h1, ← h2, ← h3, mul_pow, mul_pow, Real.sq_sqrt (by positivity),
    Real.sq_sqrt (by norm_num)]
  have h8 : 0 < 8 * t ^ 2 := by positivity
  constructor
  · intro h
    have hp : 0 < 8 * t ^ 2 * (2 * t ^ 2 - U ^ 2) := by linarith
    linarith [(mul_pos_iff_of_pos_left h8).1 hp]
  · intro h
    linarith [mul_pos h8 (sub_pos.2 h)]

/-- For `0 < U < 2t`, angles with `sin 2a = 2t/U` exist and are never real. With `b = π/2 - a`
they make the holomorphic energy stationary at `-2t²/U`, which is below the exact energy
exactly when `U < √2 t`. -/
theorem holomorphic_nonvariational {t U : ℝ} (hU : 0 < U) (hUt : U < 2 * t) :
    (∃ a : ℂ, Complex.sin (2 * a) = 2 * t / U) ∧
    ∀ a : ℂ, Complex.sin (2 * a) = 2 * t / U →
      a.im ≠ 0 ∧ IsStationary t U a (Real.pi / 2 - a) ∧
      holoEnergy t U a (Real.pi / 2 - a) = ((-2 * t ^ 2 / U : ℝ) : ℂ) ∧
      ((holoEnergy t U a (Real.pi / 2 - a)).re < exactEnergy t U ↔
        U < Real.sqrt 2 * t) := by
  constructor
  · obtain ⟨z, hz⟩ := Complex.sin_surjective (2 * t / U)
    exact ⟨z / 2, by rw [show 2 * (z / 2) = z by ring]; exact hz⟩
  · intro a ha
    obtain ⟨hs, he⟩ := stationary_energy hU.ne' ha
    refine ⟨?_, hs, he, ?_⟩
    · -- a real angle would have a sine larger than one
      intro him
      have hre : ((a.re : ℝ) : ℂ) = a := Complex.ext (by simp) (by simp [him])
      rw [← hre] at ha
      have hsin : Real.sin (2 * a.re) = 2 * t / U := by exact_mod_cast ha
      linarith [Real.sin_le_one (2 * a.re), (one_lt_div hU).2 hUt]
    · rw [he, Complex.ofReal_re]
      exact below_exact_iff (by linarith) hU

end

end HolomorphicHubbardDimer
```

```lean
#print axioms HolomorphicHubbardDimer.real_angles_variational
#print axioms HolomorphicHubbardDimer.holomorphic_nonvariational
```

```
'HolomorphicHubbardDimer.real_angles_variational' depends on axioms: [propext, Classical.choice, Quot.sound]
'HolomorphicHubbardDimer.holomorphic_nonvariational' depends on axioms: [propext, Classical.choice, Quot.sound]
```

## What the theorems say about the dimer

The final theorem, `holomorphic_nonvariational`, takes real `t` and `U` with `0 < U` and `U < 2 * t`; positivity of `t` follows. It first gives a complex `a` with the required sine. It then makes its claims for every such `a`: `a.im ≠ 0` says that the angle is not real, `IsStationary` says that the complex derivative in each angle is zero, and the energy equals a real number regarded as complex. The comparison is stated between real numbers, so it takes the real part `.re` of the energy; the imaginary part is zero here.

`hubbard` is the matrix, `slater` the amplitude vector and `holoEnergy` the bilinear form. `exactEnergy` is defined as a closed expression, and `exactEnergy_ground` shows that it is the attained minimum of the Rayleigh quotient over real vectors. Since \(H\) is real and symmetric, complex states give the same minimum.

The step left to the reader is the identification of this matrix and these product amplitudes with the second-quantised Hamiltonian and its determinants. The result concerns two sites and one electron of each spin. It makes no claim about other stationary points, larger systems or the convergence of an iterative solver.

## How the lemmas carry the algebra

- `hubbard_form` expands the quadratic form over any commutative ring, so it serves both real and complex vectors.
- In `exactEnergy_ground`, `hE` is the characteristic equation and `hsq` the completed square. `nlinarith` adds the two remaining squares, and an explicit vector attains the bound.
- `holoEnergy_eq` obtains the trigonometric formula and \(\psi^T\psi=1\). Its `linear_combination` steps use \(\sin^2+\cos^2=1\) for each angle.
- `real_angles_variational` applies the exact bound to a real determinant.
- `hasDerivAt_holoEnergy` applies the chain rule. `stationary_energy` inserts `key`, the relation \(U\sin2a=2t\), and gets the derivative in the spin-down angle from the exchange symmetry.
- `below_exact_iff` squares the inequalities through `pow_lt_pow_iff_left₀`.
- The final theorem combines `stationary_energy` and `below_exact_iff`. It takes existence from `Complex.sin_surjective` and excludes real angles with `Real.sin_le_one`.

## The conjugated energy, and the endpoint \(U=2t\)

The energy could also have been modelled as \(\psi^\dagger H\psi/\psi^\dagger\psi\). The variational bound would then hold at all complex angles, and there would be no crossing. This quotient is not holomorphic in the angles, so stationarity would need derivatives in their real and imaginary parts. For the orbitals above, \(\psi^\dagger H\psi=-2t^2/U\) and \(\psi^\dagger\psi=4t^2/U^2\), which gives \(-U/2\); this evaluation is an addition to the Lean results.

Relaxing \(U<2t\) to \(U\le2t\) already breaks the claim that \(a\) is never real: at \(t=1\), \(U=2\), the real angle \(a=\pi/4\) satisfies \(\sin2a=1=2t/U\). The stationarity and the value survive, since `stationary_energy` needs only `U ≠ 0`, and the comparison in `below_exact_iff` needs only positive `t` and `U`.
